import Mathlib

/-!
# Ion drift, diffusion and frictional heat in an electrolyte

Ions move along x by diffusion and by drift in an electric field. Mobilities are drift speeds per unit field.

The first theorem concerns a divalent anion of mobility m1 in the potential V0·x, where th = RT/F. Its concentration relative to x = 0 is the Boltzmann factor exp(2·V0·x/th), and its diffusion coefficient is m1·th/2.

The second concerns a divalent cation (1), a monovalent cation (2) and a monovalent anion (3), with mobilities m1, m2, m3 and concentrations c1, c2, c3. At open circuit the cations have molar fluxes J1 and J2, and zero current gives the anion the flux 2·J1 + J2. A probe current density j1 at conductivity k adds the field j1/k, and with it a drift flux for each ion. Drag is linear in velocity. The cross terms of the frictional heat are written without their common factor 2F, where F is the Faraday constant.
-/

open Real

namespace IonDriftDiffusionAndFrictionalHeat

/-- For a divalent anion with a Boltzmann distribution in a linear potential, the diffusion coefficient times the concentration gradient equals the mobility times the concentration times the potential gradient. The diffusion and drift fluxes therefore cancel. -/
theorem diffusion_balances_drift_for_boltzmann_divalent_anion (x th V0 m1 : ℝ) (hx : 0 < x) (hth : 0 < th) (hV0 : 0 < V0) (hm1 : 0 < m1) :
    m1 * th / 2 * deriv (fun x ↦ exp (2 * V0 * x / th)) x = m1 * exp (2 * V0 * x / th) * deriv (fun x ↦ V0 * x) x := by
  have hder1 : HasDerivAt (fun x ↦ exp (2 * V0 * x / th)) _ x :=
    (((hasDerivAt_id' _).const_mul (2 * V0)).div_const th).exp
  have hder2 : HasDerivAt (fun x ↦ V0 * x) _ x :=
    (hasDerivAt_id' _).const_mul V0
  rw [hder1.deriv, hder2.deriv]
  field_simp

/-- The cross terms of the two cations between open-circuit flux and added drift flux sum to the magnitude of the anion's cross term. Since the anion's added drift is in the opposite direction, the frictional heat has no term linear in the probe current. -/
theorem frictional_heat_cross_terms_cancel_at_zero_open_circuit_current (m1 m2 m3 c1 c2 c3 J1 J2 k j1 : ℝ) (hm1 : 0 < m1) (hm2 : 0 < m2) (hm3 : 0 < m3)
    (hc1 : 0 < c1) (hc2 : 0 < c2) (hc3 : 0 < c3) (hJ1 : 0 < J1) (hJ2 : 0 < J2) (hk : 0 < k)
    (hj1 : 0 < j1) :
    2 * J1 * (m1 * c1 * j1 / k) / (m1 * c1) + J2 * (m2 * c2 * j1 / k) / (m2 * c2) = (2 * J1 + J2) * (m3 * c3 * j1 / k) / (m3 * c3) := by
  field_simp

end IonDriftDiffusionAndFrictionalHeat
